import Mathlib

/-!
# Second-order desorption of D₂ into a pumped chamber

D atoms on Cu(111) recombine and desorb as D₂ in a second-order process while the temperature rises linearly in time. The activation energy E is constant, and the exponent of the rate constant is taken as linear in time around the desorption peak, which lies at time t_p and temperature T_p. The chamber is pumped at constant speed, the gas is ideal and mixes instantly, and none is taken up again.

The variable x is (t − t_p)/w, where w = k_B·T_p²/(β·E) and β is the heating rate. th is the D coverage divided by its initial value. y1 is w·s/N, where s is the number of D₂ molecules pumped away per second and N the total number desorbed, for a pump time constant (chamber volume over pumping speed) equal to w.
-/

open Real

namespace SecondOrderDesorptionOfDInto

/-- The relative coverage th = 1/(1 + eˣ) satisfies the second-order desorption law with a rate constant growing as eˣ: its rate of decrease with x is th²·eˣ. -/
theorem coverage_satisfies_second_order_rate_law (x th : ℝ) (eth : th = 1 / (1 + exp x)) :
    -deriv (fun x ↦ 1 / (1 + exp x)) x = th ^ 2 * exp x := by
  subst eth
  have hder : HasDerivAt (fun x ↦ 1 / (1 + exp x)) _ x :=
    (hasDerivAt_const _ 1).fun_div ((hasDerivAt_id' _).exp.const_add 1) (by positivity)
  rw [hder.deriv]
  field_simp
  ring

/-- For a pump time constant equal to w, the given expression for the scaled pumping rate y1 satisfies the gas balance: its derivative with respect to x plus y1 itself equals the scaled desorption rate eˣ/(1 + eˣ)². -/
theorem pumped_rate_satisfies_gas_balance_at_equal_times (x y1 : ℝ) (ey1 : y1 = exp (-x) * (log (1 + exp x) - exp x / (1 + exp x))) :
    deriv (fun x ↦ exp (-x) * (log (1 + exp x) - exp x / (1 + exp x))) x + y1 = exp x / (1 + exp x) ^ 2 := by
  subst ey1
  have hder : HasDerivAt (fun x ↦ exp (-x) * (log (1 + exp x) - exp x / (1 + exp x))) _ x :=
    (hasDerivAt_id' _).fun_neg.exp.fun_mul ((((hasDerivAt_id' _).exp.const_add 1).log (by positivity)).fun_sub ((hasDerivAt_id' _).exp.fun_div ((hasDerivAt_id' _).exp.const_add 1) (by positivity)))
  rw [hder.deriv]
  simp only [Real.exp_add, Real.exp_sub, Real.exp_neg]
  field_simp
  ring

end SecondOrderDesorptionOfDInto
